import Mathlib

/-!
# Conduction weight of a defect level in a flat-band gap

A host crystal has flat valence states at energy 0 and flat conduction states at g > 0. A defect adds a potential of strength V ≠ 0 on one normalised site orbital, which has conduction weight p and valence weight 1 − p, with 0 < p < 1. Energies are divided by V, which may have either sign, and x = g/V. The bound-state condition is then the quadratic e² − (1 + x)e + (1 − p)x = 0. Its lower root ef is the gap level divided by V, and eo is its other root. Further, r = 1 − 2p, and Sf = √(1 − 2rx + x²) is the difference eo − ef. The closed form wf = (1 − (x − r)/Sf)/2 is the conduction weight of the gap state, and nf = (1 + (rx − 1)/Sf)/2 is its weight on the site orbital.
-/

open Real

namespace ConductionWeightOfADefectLevel

/-- The conduction weight wf of the gap state equals (x + p − eo)/(ef − eo). Here x + p is the mean energy, divided by V, of the normalised conduction part of the site orbital. -/
theorem conduction_weight_from_two_roots (x p r Sf ef eo wf : ℝ) (hp : 0 < p) (hne : Sf ≠ 0) (hne1 : ef - eo ≠ 0)
    (er : r = 1 - 2 * p) (eSf : Sf = √(1 - 2 * r * x + x ^ 2)) (eef : ef = (1 + x - Sf) / 2)
    (eeo : eo = 1 + x - ef) (ewf : wf = (1 - (x - r) / Sf) / 2) :
    (x + p - eo) / (ef - eo) = wf := by
  subst ewf eeo eef eSf er
  grind

/-- At x = 0, the closed form for the conduction weight of the gap state gives 1 − p, the valence weight of the site orbital. -/
theorem conduction_weight_at_zero_x (p : ℝ) (hp : 0 < p) (hne : √(1 - 2 * (1 - 2 * p) * 0 + 0 ^ 2) ≠ 0) :
    (1 - (0 - (1 - 2 * p)) / √(1 - 2 * (1 - 2 * p) * 0 + 0 ^ 2)) / 2 = 1 - p := by
  simp
  ring

/-- The weight nf of the gap state on the site orbital equals the scaled level ef minus x times the conduction weight wf. -/
theorem site_weight_eq_level_sub_x_mul_conduction_weight (x p r Sf ef nf wf : ℝ) (hp : 0 < p) (hne : Sf ≠ 0) (er : r = 1 - 2 * p)
    (eSf : Sf = √(1 - 2 * r * x + x ^ 2)) (eef : ef = (1 + x - Sf) / 2)
    (enf : nf = (1 + (r * x - 1) / Sf) / 2) (ewf : wf = (1 - (x - r) / Sf) / 2) :
    ef - x * wf = nf := by
  subst ewf enf eef eSf er
  grind

/-- Changing the sign of x and exchanging the conduction and valence weights of the site orbital turns the conduction weight wf of the gap state into 1 − wf. -/
theorem conduction_weight_neg_x_one_sub_p (x p r Sf wf : ℝ) (hp : 0 < p) (hne : Sf ≠ 0)
    (hne1 : √(1 - 2 * (1 - 2 * (1 - p)) * (-x) + (-x) ^ 2) ≠ 0) (er : r = 1 - 2 * p)
    (eSf : Sf = √(1 - 2 * r * x + x ^ 2)) (ewf : wf = (1 - (x - r) / Sf) / 2) :
    (1 - ((-x) - (1 - 2 * (1 - p))) / √(1 - 2 * (1 - 2 * (1 - p)) * (-x) + (-x) ^ 2)) / 2 = 1 - wf := by
  subst ewf eSf er
  ring

end ConductionWeightOfADefectLevel
